import Mathlib

/-!
# Layer polarisation and spin splitting of valence states in a 2H bilayer

Two layers of a hexagonal semiconductor MX₂ are stacked in the 2H order. At the zone corner K, the valence states of each spin are described by a two-level Hamiltonian in the basis (layer 1, layer 2). Relative to the mean valence energy, its diagonal entries are D and −D, and its off-diagonal entries are the interlayer hopping ts > 0. The upper level lies at Om = √(D² + ts²), and its state is proportional to (Om + D, ts).

Spin-orbit coupling shifts the two spins in layer 1 by +ls and −ls, and in layer 2 by the opposite amounts. The electron potential energy in layer 1 minus that in layer 2 is us. Thus D = ls + us/2 for one spin and D = −ls + us/2 for the other.
-/

open Real

namespace LayerPolarisationAndSpinSplittingOf

/-- For a state with amplitudes proportional to Om + D in layer 1 and ts in layer 2, the weight in layer 1 minus the weight in layer 2, divided by the total weight, equals D/Om. -/
theorem upper_state_layer_polarisation (D ts Om : ℝ) (hts : 0 < ts) (hne : (Om + D) ^ 2 + ts ^ 2 ≠ 0) (hne1 : Om ≠ 0)
    (eOm : Om = √(D ^ 2 + ts ^ 2)) :
    ((Om + D) ^ 2 - ts ^ 2) / ((Om + D) ^ 2 + ts ^ 2) = D / Om := by
  subst eOm
  grind

/-- The upper-level energy of the spin with D = ls + us/2 minus that of the spin with D = −ls + us/2 has the derivative ls/√(ls² + ts²) with respect to the potential-energy difference us at us = 0. -/
theorem deriv_upper_level_spin_splitting_at_zero (ts ls : ℝ) (hts : 0 < ts) (hls : 0 < ls) :
    deriv (fun us ↦ √((ls + us / 2) ^ 2 + ts ^ 2) - √((ls - us / 2) ^ 2 + ts ^ 2)) 0 = ls / √(ls ^ 2 + ts ^ 2) := by
  have hder : HasDerivAt (fun us ↦ √((ls + us / 2) ^ 2 + ts ^ 2) - √((ls - us / 2) ^ 2 + ts ^ 2)) _ 0 :=
    ((((((hasDerivAt_id' _).div_const 2).const_add ls).fun_pow 2).add_const (ts ^ 2)).sqrt (by positivity)).fun_sub ((((((hasDerivAt_id' _).div_const 2).const_sub ls).fun_pow 2).add_const (ts ^ 2)).sqrt (by positivity))
  rw [hder.deriv]
  ring

end LayerPolarisationAndSpinSplittingOf
